import Mathlib

/-!
# Dielectric response of a polar liquid in a slit

A classical polar liquid without free charge fills a slit between two parallel walls. A control variable f changes the energy of a configuration by −f·M, where M is the liquid's total dipole moment along the applied field. For two configurations of equal energy at f = 0, a1 and a2 are the values of the plane-averaged dipole density at a given height, and b1 and b2 are the values of M/(kT).

Perpendicular to the walls, c is the zero-field covariance of the dipole density and the total moment, divided by ε₀kT. The relative permittivity in this direction is 1/(1 − c).

In the layer model, x is the slit width, y the thickness of each of the two interfacial layers, s their perpendicular relative permittivity and t the relative permittivity of the core between them.
-/

open Real

namespace DielectricResponseOfAPolarLiquid

/-- For two configurations that are equally probable at f = 0, the derivative of the mean dipole density with respect to f at f = 0 is the covariance of the dipole density and the total moment, divided by kT. -/
theorem deriv_mean_dipole_density_eq_covariance_two_configurations (a1 a2 b1 b2 : ℝ) :
    deriv (fun f ↦ (a1 * exp (f * b1) + a2 * exp (f * b2)) / (exp (f * b1) + exp (f * b2))) 0 = (a1 * b1 + a2 * b2) / 2 - (a1 + a2) * (b1 + b2) / 4 := by
  have hder : HasDerivAt (fun f ↦ (a1 * exp (f * b1) + a2 * exp (f * b2)) / (exp (f * b1) + exp (f * b2))) _ 0 :=
    ((((hasDerivAt_id' _).mul_const b1).exp.const_mul a1).fun_add (((hasDerivAt_id' _).mul_const b2).exp.const_mul a2)).fun_div (((hasDerivAt_id' _).mul_const b1).exp.fun_add ((hasDerivAt_id' _).mul_const b2).exp) (by positivity)
  rw [hder.deriv]
  field_simp
  ring

/-- The relative change of the perpendicular permittivity per relative change of the covariance equals the permittivity minus one. -/
theorem relative_sensitivity_perpendicular_permittivity (c : ℝ) (hc : 0 < c) (hne : 1 - c ≠ 0) :
    deriv (fun c ↦ 1 / (1 - c)) c * c * (1 - c) = 1 / (1 - c) - 1 := by
  have hder : HasDerivAt (fun c ↦ 1 / (1 - c)) _ c :=
    (hasDerivAt_const _ 1).fun_div ((hasDerivAt_id' _).const_sub 1) hne
  rw [hder.deriv]
  field_simp
  ring

/-- The effective perpendicular permittivity of the interfacial layers and the core in series equals the core permittivity divided by 1 + h*/x, with the length h* = 2y(t/s − 1). -/
theorem effective_perpendicular_permittivity_eq_core_over_one_add_width_ratio (x y s t : ℝ) (hx : 0 < x) (hy : 0 < y) (hs : 0 < s) (ht : 0 < t)
    (hne : 2 * y / s + (x - 2 * y) / t ≠ 0) (hne1 : 1 + 2 * y * (t / s - 1) / x ≠ 0) :
    x / (2 * y / s + (x - 2 * y) / t) = t / (1 + 2 * y * (t / s - 1) / x) := by
  field_simp
  ring

end DielectricResponseOfAPolarLiquid
